import Mathlib

/-!
# Mean atom number in a small open system and a five-point slope formula

Two calculations connected with composition fluctuations in binary fluids are treated here.

The first concerns a small open system that is either empty or holds a single atom, of species 1 or species 2. p1 and p2 are the chemical potentials of the two species, each divided by k_BT. The three states have the statistical weights 1, exp p1 and exp p2, with no further energy factors, so the mean number of atoms of species 1 is exp p1 / (1 + exp p1 + exp p2).

The second concerns the slope of a quantity known at five equally spaced compositions. x is the middle composition, as the atomic fraction of species 1, and s is the spacing between neighbouring compositions; both are positive. The quantity is taken to be the fourth power of the composition.
-/

open Real

namespace MeanAtomNumberInASmall

/-- The derivative of the mean number of atoms of species 1 with respect to p2, at fixed p1, is minus the product of the mean numbers of the two species. -/
theorem deriv_mean_number_species_one_wrt_p2 (p1 p2 : ℝ) :
    deriv (fun p2 ↦ exp p1 / (1 + exp p1 + exp p2)) p2 = (-exp p1) * exp p2 / (1 + exp p1 + exp p2) ^ 2 := by
  have hder : HasDerivAt (fun p2 ↦ exp p1 / (1 + exp p1 + exp p2)) _ p2 :=
    (hasDerivAt_const _ (exp p1)).fun_div ((hasDerivAt_id' _).exp.const_add (1 + exp p1)) (by positivity)
  rw [hder.deriv]
  ring

/-- For the fourth power of the composition, the five-point slope formula gives exactly the derivative at the middle composition x. -/
theorem five_point_slope_exact_for_fourth_power (x s : ℝ) (hx : 0 < x) (hs : 0 < s) :
    ((x - 2 * s) ^ 4 - 8 * (x - s) ^ 4 + 8 * (x + s) ^ 4 - (x + 2 * s) ^ 4) / (12 * s) = deriv (fun x ↦ x ^ 4) x := by
  have hder : HasDerivAt (fun x ↦ x ^ 4) _ x :=
    (hasDerivAt_id' _).fun_pow 4
  rw [hder.deriv]
  field_simp
  ring

end MeanAtomNumberInASmall
